import Mathlib

/-!
# Polarisation drift and transverse response of a magnetised plasma

A uniform, collisionless, non-relativistic plasma lies in a constant magnetic field Bs along z and a uniform electric field Ex = Ea·cos(w·t) along x, with amplitude Ea, angular frequency w and time t. The fluctuation's magnetic field is neglected, and free gyration averages to zero. Units are SI.

A species has particle mass msp, signed charge qs, number density nsp and signed cyclotron frequency Om = qs·Bs/msp. With D = 1 − w²/Om², its driven motion is taken as given: displacement along x, xis = msp·Ex/(qs·Bs²·D); velocity along x, vx = msp·(dEx/dt)/(qs·Bs²·D); velocity along y, vy = −Ex/(Bs·D).

For singly charged ions and electrons of equal density, ua and ub are the ratios w/|Om| of ion and electron respectively. Up to a common factor, the current amplitudes are then ua/(1 − ua²) + ub/(1 − ub²) along x and 1/(1 − ua²) − 1/(1 − ub²) along y.
-/

open Real

namespace PolarisationDriftAndTransverseResponseOf

/-- The driven velocity along y equals minus the signed cyclotron frequency times the driven displacement along x. -/
theorem y_velocity_eq_neg_cyclotron_frequency_mul_displacement (msp Bs Ea w t qs Om Ex vy xis : ℝ) (hmsp : 0 < msp) (hBs : 0 < Bs) (hEa : 0 < Ea)
    (hw : 0 < w) (ht : 0 < t) (hne : 1 - w ^ 2 / Om ^ 2 ≠ 0) (hne1 : Om ^ 2 ≠ 0)
    (hne2 : qs * Bs ^ 2 * (1 - w ^ 2 / Om ^ 2) ≠ 0) (eOm : Om = qs * Bs / msp)
    (eEx : Ex = Ea * cos (w * t)) (evy : vy = (-(Ex / Bs)) / (1 - w ^ 2 / Om ^ 2))
    (exis : xis = msp * Ex / (qs * Bs ^ 2 * (1 - w ^ 2 / Om ^ 2))) :
    (-Om) * xis = vy := by
  subst exis evy eEx eOm
  grind

/-- The driven velocities satisfy the y component of the equation of motion: the mass times the time derivative of the velocity along y equals the magnetic force −qs·vx·Bs. -/
theorem driven_velocities_satisfy_y_equation_of_motion (msp Bs Ea w t qs Om vx : ℝ) (hmsp : 0 < msp) (hBs : 0 < Bs) (hEa : 0 < Ea) (hw : 0 < w)
    (ht : 0 < t) (hne : qs * Bs ^ 2 * (1 - w ^ 2 / Om ^ 2) ≠ 0) (hne1 : Om ^ 2 ≠ 0)
    (hne2 : 1 - w ^ 2 / (qs * Bs / msp) ^ 2 ≠ 0) (hne3 : (qs * Bs / msp) ^ 2 ≠ 0)
    (eOm : Om = qs * Bs / msp)
    (evx : vx = msp * deriv (fun t ↦ Ea * cos (w * t)) t / (qs * Bs ^ 2 * (1 - w ^ 2 / Om ^ 2))) :
    msp * deriv (fun t ↦ (-(Ea * cos (w * t) / Bs)) / (1 - w ^ 2 / (qs * Bs / msp) ^ 2)) t = (-qs) * vx * Bs := by
  subst evx eOm
  have hder1 : HasDerivAt (fun t ↦ (-(Ea * cos (w * t) / Bs)) / (1 - w ^ 2 / (qs * Bs / msp) ^ 2)) _ t :=
    ((((hasDerivAt_id' _).const_mul w).cos.const_mul Ea).div_const Bs).fun_neg.div_const (1 - w ^ 2 / (qs * Bs / msp) ^ 2)
  have hder2 : HasDerivAt (fun t ↦ Ea * cos (w * t)) _ t :=
    ((hasDerivAt_id' _).const_mul w).cos.const_mul Ea
  rw [hder1.deriv, hder2.deriv]
  grind

/-- The expression for the current amplitude along y, divided by that for the amplitude along x, simplifies to (ua − ub)/(1 − ua·ub). -/
theorem ratio_of_y_to_x_current_amplitudes (ua ub : ℝ) (hua : 0 < ua) (hub : 0 < ub)
    (hne : ua / (1 - ua ^ 2) + ub / (1 - ub ^ 2) ≠ 0) (hne1 : 1 - ua ^ 2 ≠ 0)
    (hne2 : 1 - ub ^ 2 ≠ 0) (hne3 : 1 - ua * ub ≠ 0) :
    (1 / (1 - ua ^ 2) - 1 / (1 - ub ^ 2)) / (ua / (1 - ua ^ 2) + ub / (1 - ub ^ 2)) = (ua - ub) / (1 - ua * ub) := by
  grind

/-- For a nonzero electric field and away from cyclotron resonance, the polarisation nsp·qs·xis of one species divided by the field Ex equals (nsp·qs²/msp)/(Om² − w²). -/
theorem species_polarisation_per_unit_field (msp Bs Ea w t nsp qs Ex Om xis : ℝ) (hmsp : 0 < msp) (hBs : 0 < Bs) (hEa : 0 < Ea)
    (hw : 0 < w) (ht : 0 < t) (hnsp : 0 < nsp) (hne : qs * Bs ^ 2 * (1 - w ^ 2 / Om ^ 2) ≠ 0)
    (hne1 : Om ^ 2 ≠ 0) (hne2 : Ex ≠ 0) (hne3 : Om ^ 2 - w ^ 2 ≠ 0)
    (eEx : Ex = Ea * cos (w * t)) (eOm : Om = qs * Bs / msp)
    (exis : xis = msp * Ex / (qs * Bs ^ 2 * (1 - w ^ 2 / Om ^ 2))) :
    nsp * qs * xis / Ex = nsp * qs ^ 2 / msp / (Om ^ 2 - w ^ 2) := by
  subst exis eOm eEx
  grind

end PolarisationDriftAndTransverseResponseOf
